import Mathlib

/-!
# Isothermal life of a phase-change memory cell from a heating-ramp failure temperature

A phase-change memory cell crystallises at a rate proportional to exp(−Ea/(kT)) times a positive function of its progress, with constant activation energy Ea and Boltzmann constant k. Heated uniformly at constant rate b, it fails at absolute temperature T2. With the same initial and failure states, its life at constant absolute temperature T1 is

t = (T2²/(bq)) exp[q(1/T1 − 1/T2)] S,

where q = Ea/k. Here S integrates exp(−y)/(1 + z)² over y along the ramp, with y = q/T′ − q/T2 at ramp temperature T′ and z = y·T2/q = T2/T′ − 1. Comparing 1/(1 + z)² with 1 − 2z bounds S from below. To leading order in T2/q, S ≈ 1, and ln t is −log q + q(1/T1 − 1/T2) plus a term independent of q; log is the natural logarithm.
-/

open Real

namespace IsothermalLifeOfAPhaseChange

/-- For z > 0, the factor 1/(1 + z)² in the ramp integral minus its linear approximation 1 − 2z equals z²(3 + 2z)/(1 + z)². -/
theorem inverse_square_minus_linear_approximation (z : ℝ) (hz : 0 < z) :
    1 / (1 + z) ^ 2 - (1 - 2 * z) = z ^ 2 * (3 + 2 * z) / (1 + z) ^ 2 := by
  field_simp
  ring

/-- For positive q, T1 and T2, q times the derivative with respect to q of −log q + q(1/T1 − 1/T2), at fixed temperatures, equals q(1/T1 − 1/T2) − 1. This is the sensitivity d ln t/d ln Ea of the leading-order life. -/
theorem log_life_sensitivity_to_activation_energy (q T1 T2 : ℝ) (hq : 0 < q) (hT1 : 0 < T1) (hT2 : 0 < T2) :
    q * deriv (fun q ↦ (-log q) + q * (1 / T1 - 1 / T2)) q = q * (1 / T1 - 1 / T2) - 1 := by
  have hder : HasDerivAt (fun q ↦ (-log q) + q * (1 / T1 - 1 / T2)) _ q :=
    ((hasDerivAt_id' _).log (by positivity)).fun_neg.fun_add ((hasDerivAt_id' _).mul_const (1 / T1 - 1 / T2))
  rw [hder.deriv]
  field_simp
  ring

end IsothermalLifeOfAPhaseChange
